import Mathlib

/-!
# Pressure of a relaxing polishing pad under a wafer and its recovery

A rigid, level wafer compresses a polishing pad that slides beneath it at constant speed. The pad is a bed of independent columns that arrive uncompressed and fully recovered. Each column is a spring of stiffness B in parallel with an arm made of a spring of stiffness A − B and a dashpot in series. A is the instantaneous and B the relaxed stiffness, both as pressure per unit compression.

Under the wafer, D is the compression depth, x the distance behind first contact along the sliding direction, ps the pressure there, and L the relaxation length, equal to sliding speed times T. T is the stress relaxation time at fixed compression.

After the wafer has passed, the column is free of pressure. t is the time since it left the wafer, wr the compression of its dashpot, taken as D at t = 0, and ur the compression of the whole column.
-/

open Real

namespace PressureOfARelaxingPolishingPad

/-- The pressure under the wafer satisfies a first-order relaxation equation in the distance from first contact. The relaxation length times the pressure gradient, plus the pressure, equals the relaxed pressure B·D. -/
theorem pressure_under_wafer_satisfies_relaxation_equation (A B D L x ps : ℝ) (hA : 0 < A) (hB : 0 < B) (hD : 0 < D) (hL : 0 < L) (hx : 0 < x)
    (eps : ps = D * (B + (A - B) * exp ((-x) / L))) :
    L * deriv (fun x ↦ D * (B + (A - B) * exp ((-x) / L))) x + ps = B * D := by
  subst eps
  have hder : HasDerivAt (fun x ↦ D * (B + (A - B) * exp ((-x) / L))) _ x :=
    ((((hasDerivAt_id' _).fun_neg.div_const L).exp.const_mul (A - B)).const_add B).const_mul D
  rw [hder.deriv]
  field_simp
  ring

/-- When the compression of the column is the fraction (A − B)/A of the dashpot compression, the pressures of its two arms add up to zero. -/
theorem recovering_column_has_zero_pressure (A B D T t wr ur : ℝ) (hA : 0 < A) (hB : 0 < B) (hD : 0 < D) (hT : 0 < T) (ht : 0 < t)
    (ewr : wr = D * exp ((-B) * t / (A * T))) (eur : ur = (A - B) * wr / A) :
    B * ur + (A - B) * (ur - wr) = 0 := by
  subst eur ewr
  field_simp
  ring

/-- A dashpot compression that decays exponentially with time constant A·T/B satisfies the dashpot law of the recovering column: T times its rate of change equals the column compression minus the dashpot compression. -/
theorem recovering_dashpot_compression_satisfies_dashpot_law (A B D T t wr ur : ℝ) (hA : 0 < A) (hB : 0 < B) (hD : 0 < D) (hT : 0 < T) (ht : 0 < t)
    (ewr : wr = D * exp ((-B) * t / (A * T))) (eur : ur = (A - B) * wr / A) :
    T * deriv (fun t ↦ D * exp ((-B) * t / (A * T))) t = ur - wr := by
  subst eur ewr
  have hder : HasDerivAt (fun t ↦ D * exp ((-B) * t / (A * T))) _ t :=
    (((hasDerivAt_id' _).const_mul (-B)).div_const (A * T)).exp.const_mul D
  rw [hder.deriv]
  field_simp
  ring

end PressureOfARelaxingPolishingPad
